import Mathlib

/-!
# Two-term Hylleraas function for two-electron ions: energy, expectation values and the r₁₂ coefficient at large nuclear charge

Two electrons at distances ra, rb from a fixed nucleus of charge Zs, and u apart, have the trial function exp(−k(ra+rb)/2)(1 + cku), in atomic units; b = ck is written bb. The norm, kinetic, nuclear-attraction (positive, per unit charge) and repulsion integrals at k = 1, divided by 2π², are Nc, Mc, Pc, Qc; their polynomial forms in c are premises. With Lc = Zs·Pc − Qc, the energy is (k²Mc − kLc)/Nc; kopt and Eopt denote the optimal k and energy at fixed c. Xf = ⟨1/ra + 1/rb⟩, Yf = ⟨1/u⟩, and Rs stands for Yf/Xf. For extrapolation, b is modelled as p0 + p1/Zs + p2/Zs², with values qa, qb, qd at charges Zs, 2Zs, 4Zs. Etwo is the charge-independent term of the energy's large-charge expansion at fixed b with k = kopt, taken as given.
-/

open Real

namespace TwoTermHylleraasFunctionForTwo

/-- In the triangle formed by the nucleus and the two electrons, the law-of-cosines expressions for the angles at the electrons add up to 2s(u² − t²)/(u(s² − t²)), where s = ra + rb and t = ra − rb. -/
theorem sum_of_cosines_in_hylleraas_coordinates (u ra rb : ℝ) (hu : 0 < u) (hra : 0 < ra) (hrb : 0 < rb)
    (hne : u * ((ra + rb) ^ 2 - (ra - rb) ^ 2) ≠ 0) :
    (ra ^ 2 + u ^ 2 - rb ^ 2) / (2 * ra * u) + (rb ^ 2 + u ^ 2 - ra ^ 2) / (2 * rb * u) = 2 * (ra + rb) * (u ^ 2 - (ra - rb) ^ 2) / (u * ((ra + rb) ^ 2 - (ra - rb) ^ 2)) := by
  grind

/-- The contributions Nc/4, 32c² and −(2/3)c(30 + 144c) add up to the kinetic integral Mc = 8 + 50c + 128c². -/
theorem kinetic_integral_terms_sum (c Mc Nc : ℝ) (hc : 0 < c) (eMc : Mc = 8 + 50 * c + 128 * c ^ 2)
    (eNc : Nc = 32 + 280 * c + 768 * c ^ 2) :
    Nc / 4 + 32 * c ^ 2 - 2 * c * (30 + 144 * c) / 3 = Mc := by
  subst eNc eMc
  ring

/-- The difference Pc − Qc of the attraction and repulsion integrals, which is Lc at nuclear charge 1, equals 22 + 176c + 436c². -/
theorem attraction_minus_repulsion_at_unit_charge (c Pc Qc : ℝ) (hc : 0 < c) (ePc : Pc = 4 * (8 + 60 * c + 144 * c ^ 2))
    (eQc : Qc = 10 + 64 * c + 140 * c ^ 2) :
    Pc - Qc = 22 + 176 * c + 436 * c ^ 2 := by
  subst eQc ePc
  ring

/-- At the scale kopt = Lc/(2Mc), the energy (k²Mc − kLc)/Nc takes the value Eopt = −Lc²/(4·Mc·Nc). -/
theorem energy_at_scale_kopt (c Zs Pc Qc Lc Mc Nc Eopt kopt : ℝ) (hc : 0 < c) (hZs : 0 < Zs)
    (ePc : Pc = 4 * (8 + 60 * c + 144 * c ^ 2)) (eQc : Qc = 10 + 64 * c + 140 * c ^ 2)
    (eLc : Lc = Zs * Pc - Qc) (eMc : Mc = 8 + 50 * c + 128 * c ^ 2)
    (eNc : Nc = 32 + 280 * c + 768 * c ^ 2) (eEopt : Eopt = (-Lc ^ 2) / (4 * Mc * Nc))
    (ekopt : kopt = Lc / (2 * Mc)) :
    (kopt ^ 2 * (8 + 50 * c + 128 * c ^ 2) - kopt * (Zs * (4 * (8 + 60 * c + 144 * c ^ 2)) - (10 + 64 * c + 140 * c ^ 2))) / (32 + 280 * c + 768 * c ^ 2) = Eopt := by
  subst ekopt eEopt eNc eMc eLc eQc ePc
  field_simp
  ring

/-- Half the difference between the two sides of the ratio condition Rs·Pc = Qc equals (288Rs − 70)c² + 2(60Rs − 16)c − (5 − 16Rs). -/
theorem ratio_condition_as_quadratic_in_c (c Rs Pc Qc : ℝ) (hc : 0 < c) (hRs : 0 < Rs) (ePc : Pc = 4 * (8 + 60 * c + 144 * c ^ 2))
    (eQc : Qc = 10 + 64 * c + 140 * c ^ 2) :
    (Rs * Pc - Qc) / 2 = (288 * Rs - 70) * c ^ 2 + 2 * (60 * Rs - 16) * c - (5 - 16 * Rs) := by
  subst eQc ePc
  ring

/-- With Xf = k·Pc/Nc and Yf = k·Qc/Nc, the difference (5/16)Xf − Yf equals the r₁₂ coefficient ck multiplied by (11 + 40c)/Nc. -/
theorem r12_coefficient_in_difference_of_expectation_values (c k Nc Pc Xf Qc Yf : ℝ) (hc : 0 < c) (hk : 0 < k)
    (eNc : Nc = 32 + 280 * c + 768 * c ^ 2) (ePc : Pc = 4 * (8 + 60 * c + 144 * c ^ 2))
    (eXf : Xf = k * Pc / Nc) (eQc : Qc = 10 + 64 * c + 140 * c ^ 2) (eYf : Yf = k * Qc / Nc) :
    5 * Xf / 16 - Yf = (11 + 40 * c) * c * k / Nc := by
  subst eYf eQc eXf ePc eNc
  ring

/-- For b quadratic in the inverse charge, the combination 2qb − qa of its values at Zs and 2Zs equals the large-charge limit p0 minus p2/(2Zs²). -/
theorem two_point_extrapolation_cancels_inverse_charge_term (Zs p0 p1 p2 qa qb : ℝ) (hZs : 0 < Zs) (hp0 : 0 < p0) (hp1 : 0 < p1) (hp2 : 0 < p2)
    (eqa : qa = p0 + p1 / Zs + p2 / Zs ^ 2)
    (eqb : qb = p0 + p1 / (2 * Zs) + p2 / (2 * Zs) ^ 2) :
    2 * qb - qa = p0 - p2 / (2 * Zs ^ 2) := by
  subst eqb eqa
  ring

/-- For b quadratic in the inverse charge, the combination (qa − 6qb + 8qd)/3 of its values at Zs, 2Zs and 4Zs equals the large-charge limit p0. -/
theorem three_point_formula_for_large_charge_limit (Zs p0 p1 p2 qa qb qd : ℝ) (hZs : 0 < Zs) (hp0 : 0 < p0) (hp1 : 0 < p1) (hp2 : 0 < p2)
    (eqa : qa = p0 + p1 / Zs + p2 / Zs ^ 2)
    (eqb : qb = p0 + p1 / (2 * Zs) + p2 / (2 * Zs) ^ 2)
    (eqd : qd = p0 + p1 / (4 * Zs) + p2 / (4 * Zs) ^ 2) :
    (qa - 6 * qb + 8 * qd) / 3 = p0 := by
  subst eqd eqb eqa
  ring

/-- For b quadratic in the inverse charge, Zs(−2qa + 10qb − 8qd) equals p1, the coefficient of 1/Zs. -/
theorem three_point_formula_for_inverse_charge_coefficient (Zs p0 p1 p2 qa qb qd : ℝ) (hZs : 0 < Zs) (hp0 : 0 < p0) (hp1 : 0 < p1) (hp2 : 0 < p2)
    (eqa : qa = p0 + p1 / Zs + p2 / Zs ^ 2)
    (eqb : qb = p0 + p1 / (2 * Zs) + p2 / (2 * Zs) ^ 2)
    (eqd : qd = p0 + p1 / (4 * Zs) + p2 / (4 * Zs) ^ 2) :
    Zs * ((-2) * qa + 10 * qb - 8 * qd) = p1 := by
  subst eqd eqb eqa
  field_simp
  ring

/-- For b quadratic in the inverse charge, (8/3)Zs²(qa − 3qb + 2qd) equals p2, the coefficient of 1/Zs². -/
theorem three_point_formula_for_inverse_square_charge_coefficient (Zs p0 p1 p2 qa qb qd : ℝ) (hZs : 0 < Zs) (hp0 : 0 < p0) (hp1 : 0 < p1) (hp2 : 0 < p2)
    (eqa : qa = p0 + p1 / Zs + p2 / Zs ^ 2)
    (eqb : qb = p0 + p1 / (2 * Zs) + p2 / (2 * Zs) ^ 2)
    (eqd : qd = p0 + p1 / (4 * Zs) + p2 / (4 * Zs) ^ 2) :
    8 * Zs ^ 2 * (qa - 3 * qb + 2 * qd) / 3 = p2 := by
  subst eqd eqb eqa
  field_simp
  ring

/-- The scaled energy Eopt/Zs² = −(Pc − Qc/Zs)²/(4·Mc·Nc), taken at c = bb/(2Zs), equals −1 when 1/Zs is replaced by 0. -/
theorem scaled_energy_at_zero_inverse_charge (bb : ℝ) (hbb : 0 < bb)
    (hne : 4 * (8 + 50 * (bb * 0 / 2) + 128 * (bb * 0 / 2) ^ 2) * (32 + 280 * (bb * 0 / 2) + 768 * (bb * 0 / 2) ^ 2) ≠ 0) :
    (-(4 * (8 + 60 * (bb * 0 / 2) + 144 * (bb * 0 / 2) ^ 2) - 0 * (10 + 64 * (bb * 0 / 2) + 140 * (bb * 0 / 2) ^ 2)) ^ 2) / (4 * (8 + 50 * (bb * 0 / 2) + 128 * (bb * 0 / 2) ^ 2) * (32 + 280 * (bb * 0 / 2) + 768 * (bb * 0 / 2) ^ 2)) = -1 := by
  ring

/-- The charge-independent energy term Etwo = −25/256 − (11/32)bb + (39/64)bb², minus its value at bb = 11/39, equals (39/64)(bb − 11/39)². -/
theorem energy_excess_quadratic_in_r12_coefficient (bb Etwo : ℝ) (hbb : 0 < bb)
    (eEtwo : Etwo = (-25) / 256 - 11 * bb / 32 + 39 * bb ^ 2 / 64) :
    Etwo - ((-25) / 256 - 11 * (11 / 39) / 32 + 39 * (11 / 39) ^ 2 / 64) = 39 * (bb - 11 / 39) ^ 2 / 64 := by
  subst eEtwo
  ring

end TwoTermHylleraasFunctionForTwo
